import Mathlib

/-!
# Current and phase around a vortex in a type-II superconductor

A vortex runs along z in a type-II superconductor, and the supercurrent flows in the xy plane.

On a small circle around the core, the current density is taken as a uniform transport current density (Jx, Jy) plus a counterclockwise circulating one of magnitude jv. At polar angle th, the total has Cartesian components (qx, qy), and qn = Jx cos th + Jy sin th is the outward radial component of the transport current density.

The singular part of the condensate phase χ, defined by ψ = |ψ| exp(−iχ), is the polar angle about the core. For a core at (0, yv) and a path along the x axis, ell is the x coordinate of a point on the path. For ell > 0, the polar angle at that point is arctan(−yv/ell).
-/

open Real

namespace CurrentAndPhaseAroundAVortex

/-- On a circle around the core, the radial component of the total current density, qx cos th + qy sin th, equals the radial component qn of the transport current density alone. -/
theorem radial_current_eq_radial_transport_current (th Jx Jy jv qn qx qy : ℝ) (hjv : 0 < jv) (eqn : qn = Jx * cos th + Jy * sin th)
    (eqx : qx = Jx - jv * sin th) (eqy : qy = Jy + jv * cos th) :
    qx * cos th + qy * sin th = qn := by
  subst eqy eqx eqn
  ring

/-- For ell > 0 and yv > 0, the polar angle arctan(−yv/ell) of the point (ell, 0) about a core at (0, yv) has derivative yv/(ell² + yv²) with respect to the position ell. -/
theorem deriv_vortex_polar_angle_along_path (ell yv : ℝ) (hell : 0 < ell) (hyv : 0 < yv) :
    deriv (fun ell ↦ arctan ((-yv) / ell)) ell = yv / (ell ^ 2 + yv ^ 2) := by
  have hder : HasDerivAt (fun ell ↦ arctan ((-yv) / ell)) _ ell :=
    ((hasDerivAt_const _ (-yv)).fun_div (hasDerivAt_id' _) (by positivity)).arctan
  rw [hder.deriv]
  field_simp
  ring

end CurrentAndPhaseAroundAVortex
